import Mathlib

/-!
# Temperature profile, heat flows and optimal current of a Peltier cooler

A thermoelectric film carries a steady current cur from its cold face (x = 0, temperature Tc) to its hot face (x = L, temperature Th). Heat flows along x only, material properties are constant, and the contacts are ideal. The film has thickness L, cross-section A, Seebeck coefficient s, electrical resistivity rho and thermal conductivity kap. J is the current density, R1 or Rr the electrical resistance, and K1 or Kk the thermal conductance. The parabolic temperature profile and the heat flux s·T·J − kap·dT/dx are premises. Z1 = s²/(R1·K1) is the figure of merit. For a cooler without heat load, t is the cold-face temperature at the optimal current s·t/Rr, Thx the corresponding hot-face temperature, and Topt the temperature at position x at the optimum, where the cold face is at Tc.
-/

open Real

namespace TemperatureProfileHeatFlowsAndOptimal

/-- At x = 0 the parabolic temperature profile takes the cold-face temperature Tc. -/
theorem profile_at_cold_face (rho kap L A Tc Th cur : ℝ) (hrho : 0 < rho) (hkap : 0 < kap) (hL : 0 < L) (hA : 0 < A)
    (hTc : 0 < Tc) (hTh : 0 < Th) (hcur : 0 < cur) :
    Tc + (Th - Tc) * 0 / L + rho * (cur / A) ^ 2 * 0 * (L - 0) / (2 * kap) = Tc := by
  ring

/-- At x = L the parabolic temperature profile takes the hot-face temperature Th. -/
theorem profile_at_hot_face (rho kap L A Tc Th cur : ℝ) (hrho : 0 < rho) (hkap : 0 < kap) (hL : 0 < L) (hA : 0 < A)
    (hTc : 0 < Tc) (hTh : 0 < Th) (hcur : 0 < cur) :
    Tc + (Th - Tc) * L / L + rho * (cur / A) ^ 2 * L * (L - L) / (2 * kap) = Th := by
  field_simp
  ring

/-- For the parabolic profile, the heat flow entering the film at the cold face is the Peltier heat s·Tc·cur minus half the Joule heat and minus the conduction term K1·(Th − Tc). -/
theorem heat_flow_at_cold_face (s rho kap L A Tc Th cur J K1 R1 : ℝ) (hs : 0 < s) (hrho : 0 < rho) (hkap : 0 < kap)
    (hL : 0 < L) (hA : 0 < A) (hTc : 0 < Tc) (hTh : 0 < Th) (hcur : 0 < cur)
    (eJ : J = cur / A) (eK1 : K1 = kap * A / L) (eR1 : R1 = rho * L / A) :
    A * (s * Tc * J - kap * deriv (fun x ↦ Tc + (Th - Tc) * x / L + rho * (cur / A) ^ 2 * x * (L - x) / (2 * kap)) 0) = s * Tc * cur - cur ^ 2 * R1 / 2 - K1 * (Th - Tc) := by
  subst eR1 eK1 eJ
  have hder : HasDerivAt (fun x ↦ Tc + (Th - Tc) * x / L + rho * (cur / A) ^ 2 * x * (L - x) / (2 * kap)) _ 0 :=
    ((((hasDerivAt_id' _).const_mul (Th - Tc)).div_const L).const_add Tc).fun_add ((((hasDerivAt_id' _).const_mul (rho * (cur / A) ^ 2)).fun_mul ((hasDerivAt_id' _).const_sub L)).div_const (2 * kap))
  rw [hder.deriv]
  field_simp
  ring

/-- For the parabolic profile, the heat flow leaving the film at the hot face is the Peltier heat s·Th·cur plus half the Joule heat minus the conduction term K1·(Th − Tc). -/
theorem heat_flow_at_hot_face (s rho kap L A Tc Th cur J K1 R1 : ℝ) (hs : 0 < s) (hrho : 0 < rho) (hkap : 0 < kap)
    (hL : 0 < L) (hA : 0 < A) (hTc : 0 < Tc) (hTh : 0 < Th) (hcur : 0 < cur)
    (eJ : J = cur / A) (eK1 : K1 = kap * A / L) (eR1 : R1 = rho * L / A) :
    A * (s * Th * J - kap * deriv (fun x ↦ Tc + (Th - Tc) * x / L + rho * (cur / A) ^ 2 * x * (L - x) / (2 * kap)) L) = s * Th * cur + cur ^ 2 * R1 / 2 - K1 * (Th - Tc) := by
  subst eR1 eK1 eJ
  have hder : HasDerivAt (fun x ↦ Tc + (Th - Tc) * x / L + rho * (cur / A) ^ 2 * x * (L - x) / (2 * kap)) _ L :=
    ((((hasDerivAt_id' _).const_mul (Th - Tc)).div_const L).const_add Tc).fun_add ((((hasDerivAt_id' _).const_mul (rho * (cur / A) ^ 2)).fun_mul ((hasDerivAt_id' _).const_sub L)).div_const (2 * kap))
  rw [hder.deriv]
  field_simp
  ring

/-- The Peltier heat at the cold face minus half the Joule heat equals s²·Tc²/(2·Rr) minus Rr/2 times the squared deviation of the current from s·Tc/Rr. -/
theorem peltier_minus_half_joule_complete_square (s Tc cur Rr : ℝ) (hs : 0 < s) (hTc : 0 < Tc) (hcur : 0 < cur) (hRr : 0 < Rr) :
    s * Tc * cur - cur ^ 2 * Rr / 2 = s ^ 2 * Tc ^ 2 / (2 * Rr) - Rr / 2 * (cur - s * Tc / Rr) ^ 2 := by
  field_simp
  ring

/-- With the hot face at Thx and no heat load, the cold-face temperature at current cur differs from t by Rr·(cur − s·t/Rr)²/(2·(Kk + s·cur)). -/
theorem cold_face_temperature_above_optimum (s cur Rr Kk t Thx : ℝ) (hs : 0 < s) (hcur : 0 < cur) (hRr : 0 < Rr) (hKk : 0 < Kk)
    (ht : 0 < t) (eThx : Thx = t + s ^ 2 * t ^ 2 / (2 * Rr * Kk)) :
    (Kk * Thx + Rr * cur ^ 2 / 2) / (Kk + s * cur) - t = Rr * (cur - s * t / Rr) ^ 2 / (2 * (Kk + s * cur)) := by
  subst eThx
  field_simp
  ring

/-- At the current s·Tc/R1 and with the hot face at Tc + Z1·Tc²/2, the temperature at x lies below the hot-face temperature by Z1·Tc²/2 times (1 − x/L)². -/
theorem temperature_profile_at_optimal_current (s rho kap L A x Tc R1 K1 Z1 Topt : ℝ) (hs : 0 < s) (hrho : 0 < rho) (hkap : 0 < kap)
    (hL : 0 < L) (hA : 0 < A) (hx : 0 < x) (hTc : 0 < Tc) (eR1 : R1 = rho * L / A)
    (eK1 : K1 = kap * A / L) (eZ1 : Z1 = s ^ 2 / (R1 * K1))
    (eTopt : Topt = Tc + (Tc + Z1 * Tc ^ 2 / 2 - Tc) * x / L + rho * (s * Tc / R1 / A) ^ 2 * x * (L - x) / (2 * kap)) :
    Topt = Tc + Z1 * Tc ^ 2 / 2 - Z1 * Tc ^ 2 / 2 * (1 - x / L) ^ 2 := by
  subst eTopt eZ1 eK1 eR1
  field_simp
  ring

end TemperatureProfileHeatFlowsAndOptimal
